import Mathlib

/-!
# Electron energy in front of a low-barrier stripe at a metal–semiconductor contact

A metal fills z < 0 and a semiconductor z > 0. The contact barrier is Φ, except on an infinitely long stripe of width L, where it is lower by D. The electron energy in the semiconductor is modelled as Φ − 2Vz/W − (D/π)θ, where V is the band bending as an energy, W is the depletion width and θ is the angle that the stripe subtends at the point (x, z). The curvature of the depletion profile, the image force and tunnelling are left out. The coordinate x runs across the stripe from its centre line, and z is the distance from the metal. On the axis x = 0, θ = 2 arctan(L/(2z)), and the constant Φ is omitted from the energy that is differentiated.
-/

open Real

namespace ElectronEnergyInFrontOfA

/-- On the axis of the stripe, at a distance z > 0 from the metal, the derivative of the electron energy with respect to z is DL/(π(z² + L²/4)) − 2V/W. -/
theorem energy_slope_on_stripe_axis (z D V L W : ℝ) (hz : 0 < z) (hD : 0 < D) (hV : 0 < V) (hL : 0 < L) (hW : 0 < W) :
    deriv (fun z ↦ (-2) * V * z / W - 2 * D / π * arctan (L / (2 * z))) z = D * L / (π * (z ^ 2 + L ^ 2 / 4)) - 2 * V / W := by
  have hder : HasDerivAt (fun z ↦ (-2) * V * z / W - 2 * D / π * arctan (L / (2 * z))) _ z :=
    (((hasDerivAt_id' _).const_mul ((-2) * V)).div_const W).fun_sub (((hasDerivAt_const _ L).fun_div ((hasDerivAt_id' _).const_mul 2) (by positivity)).arctan.const_mul (2 * D / π))
  rw [hder.deriv]
  field_simp
  ring

/-- At z = 0, the formula for the energy slope on the axis takes the value 4D/(πL) − 2V/W. -/
theorem axial_slope_formula_at_metal (D V L W : ℝ) (hD : 0 < D) (hV : 0 < V) (hL : 0 < L) (hW : 0 < W)
    (hne : π * (0 ^ 2 + L ^ 2 / 4) ≠ 0) :
    D * L / (π * (0 ^ 2 + L ^ 2 / 4)) - 2 * V / W = 4 * D / (π * L) - 2 * V / W := by
  field_simp
  ring

/-- At a fixed distance z > 0 from the metal, the derivative of the angle subtended by the stripe with respect to x is −2Lxz/([(x + L/2)² + z²][(x − L/2)² + z²]). -/
theorem lateral_derivative_of_stripe_angle (x z L : ℝ) (hz : 0 < z) (hL : 0 < L)
    (hne : ((x + L / 2) ^ 2 + z ^ 2) * ((x - L / 2) ^ 2 + z ^ 2) ≠ 0) :
    deriv (fun x ↦ arctan ((x + L / 2) / z) - arctan ((x - L / 2) / z)) x = (-2) * L * x * z / (((x + L / 2) ^ 2 + z ^ 2) * ((x - L / 2) ^ 2 + z ^ 2)) := by
  have hder : HasDerivAt (fun x ↦ arctan ((x + L / 2) / z) - arctan ((x - L / 2) / z)) _ x :=
    (((hasDerivAt_id' _).add_const (L / 2)).div_const z).arctan.fun_sub (((hasDerivAt_id' _).sub_const (L / 2)).div_const z).arctan
  rw [hder.deriv]
  field_simp
  ring

end ElectronEnergyInFrontOfA
